import Mathlib

/-!
# A porous disc closing on a wafer through a viscous liquid

A constant load F presses a rigid porous disc, sealed on top, towards a smooth parallel wafer through an incompressible Newtonian liquid. Gap and disc thickness are small compared with the radius. Inertia, slip and surface forces are neglected, and pressure is uniform through the thickness. Liquid drains radially through the film and, by Darcy's law, through the pores.

R1 is the disc radius, r the distance from the axis, g the gap, w the closing speed, et the viscosity, and kH the product of permeability and disc thickness. The length bb is defined by bb³ = 12·kH, AA is 3π·et·R1⁴/(2F), and Cg is 3√3/(2π).

The closing speed (g³ + bb³)/AA is taken as given, as is the resulting contact time 2π·AA/(3√3·bb²) for a starting gap much larger than bb.
-/

open Real

namespace APorousDiscClosingOnA

/-- The pressure p(r) = 3·et·w·(R1² − r²)/(g³ + 12·kH) satisfies (g³/12 + kH)·(−dp/dr)/et = r·w/2. That is, film and pores together carry the displaced volume flow per unit circumference at radius r. -/
theorem parabolic_pressure_satisfies_radial_flow_balance (r R1 w et g kH : ℝ) (hr : 0 < r) (hR1 : 0 < R1) (hw : 0 < w) (het : 0 < et) (hg : 0 < g)
    (hkH : 0 < kH) :
    (-(g ^ 3 / 12 + kH)) / et * deriv (fun r ↦ 3 * et * w * (R1 ^ 2 - r ^ 2) / (g ^ 3 + 12 * kH)) r = r * w / 2 := by
  have hder : HasDerivAt (fun r ↦ 3 * et * w * (R1 ^ 2 - r ^ 2) / (g ^ 3 + 12 * kH)) _ r :=
    ((((hasDerivAt_id' _).fun_pow 2).const_sub (R1 ^ 2)).const_mul (3 * et * w)).div_const (g ^ 3 + 12 * kH)
  rw [hder.deriv]
  field_simp
  ring

/-- The product of Cg = 3√3/(2π), the thick-film contact time 2π·AA/(3√3·bb²) and the speed at contact bb³/AA equals the length bb, whatever the positive value of AA. -/
theorem length_from_contact_time_and_final_speed (AA bb Cg : ℝ) (hAA : 0 < AA) (hbb : 0 < bb) (eCg : Cg = 3 * √3 / (2 * π)) :
    Cg * (2 * π * AA / (3 * √3 * bb ^ 2)) * (bb ^ 3 / AA) = bb := by
  subst eCg
  field_simp

end APorousDiscClosingOnA
